import Mathlib

/-!
# Energy balance of the 3×1 hydrogen phase on Si(100)

Hydrogen on Si(100) forms a 1×1 dihydride, a 2×1 monohydride and a 3×1 phase in which monohydride dimers and dihydride atoms alternate. They hold 2, 1 and 4/3 H atoms per surface Si atom. E1, E2 and E3 are their energies per surface Si atom, and mu is the chemical potential per H atom, all with the same zero for hydrogen. The grand potential per surface Si atom at zero temperature is the energy minus mu times the number of H atoms.

In a chain model, aM is the energy of a monohydride dimer (2 Si, 2 H) and aD that of a dihydride atom (1 Si, 2 H). Only neighbouring units interact: bMM, bDD and bMD are the interaction energies per contact between two dimers, two dihydride atoms, and one of each.
-/

open Real

namespace EnergyBalanceOfTheHydrogenPhase

/-- The mean of the 2×1 and 1×1 grand potentials, weighted 2/3 and 1/3, minus the 3×1 grand potential equals the same combination of the energies E1, E2 and E3. The chemical potential cancels. -/
theorem grand_potential_difference_eq_energy_difference (E1 E2 E3 mu : ℝ) :
    (2 * (E2 - mu) + (E1 - 2 * mu)) / 3 - (E3 - 4 * mu / 3) = (2 * E2 + E1) / 3 - E3 := by
  ring

/-- Take the chemical potential at which the 3×1 and 1×1 grand potentials are equal, and subtract the one at which the 3×1 and 2×1 grand potentials are equal. The result is 9/2 times the difference between the weighted mean energy (2·E2 + E1)/3 and E3. -/
theorem difference_of_crossing_chemical_potentials (E1 E2 E3 : ℝ) :
    3 / 2 * (E1 - E3) - 3 * (E3 - E2) = 9 / 2 * ((2 * E2 + E1) / 3 - E3) := by
  ring

/-- In the chain model, the weighted mean energy of the 2×1 and 1×1 phases minus the energy of the 3×1 phase, per surface Si atom, is (bMM + bDD − 2·bMD)/3. The energies of the units themselves cancel. -/
theorem chain_energy_difference_eq_contact_energies (aM aD bMM bDD bMD : ℝ) :
    (2 * ((aM + bMM) / 2) + (aD + bDD)) / 3 - (aM + aD + 2 * bMD) / 3 = (bMM + bDD - 2 * bMD) / 3 := by
  ring

end EnergyBalanceOfTheHydrogenPhase
